import Mathlib

/-!
# Tunnelling through chains of traps in an oxide: the weight of a chain against its number of gaps

An oxide of thickness t is divided into parallel columns. In each, evenly spaced traps cut the thickness into m equal gaps (m − 1 traps). A column's transmission is taken as the tunnelling factor of one gap, exp(−a/m), where a = 2κt and κ is the decay constant of the electron's amplitude. Each added trap makes a chain rarer by a factor p, with 0 < p < 1, and l = ln(1/p).

Chains with m gaps contribute (1 − p)·exp f(m) to the mean transmission, with exponent f(m) = l − l·m − a/m. Treated as a function of positive real m, f peaks at M∗ = √(a/l) and lies below its peak by the deficit D(m) = l·(m − M∗)²/m. The symbol y is the fraction by which a gap number exceeds M∗. In the theorems, a, l, m and y are positive reals.
-/

open Real

namespace TunnellingThroughChainsOfTrapsIn

/-- Going from m to m + 1 gaps changes the exponent of a chain's contribution to the mean transmission by f(m + 1) − f(m) = a/(m(m + 1)) − l. -/
theorem exponent_change_on_adding_one_trap (a l m : ℝ) (ha : 0 < a) (hl : 0 < l) (hm : 0 < m) :
    l - l * (m + 1) - a / (m + 1) - (l - l * m - a / m) = a / (m * (m + 1)) - l := by
  field_simp
  ring

/-- At the gap number (1 + y)·M∗, a fraction y above the optimum M∗ = √(a/l), the deficit D equals l·M∗·y²/(1 + y). -/
theorem deficit_at_fractional_excess_over_optimal_gap_number (a l y : ℝ) (ha : 0 < a) (hl : 0 < l) (hy : 0 < y) :
    l * ((1 + y) * √(a / l) - √(a / l)) ^ 2 / ((1 + y) * √(a / l)) = l * √(a / l) * y ^ 2 / (1 + y) := by
  field_simp
  ring

end TunnellingThroughChainsOfTrapsIn
